import Mathlib

/-!
# Gaussian wave packet energies of one- and two-electron atoms

Electrons are Gaussian packets ψ ∝ exp(−r²/s²) of size s around a fixed nucleus of charge Z (atomic units); two electrons have opposite spins. The energy formulas, for packets centred on the nucleus, are premises. At inverse size xq, Aq·xq² is the kinetic and −Bq·xq the potential energy. ya and yb are arguments of q(y) = 1−exp(−y), the integrand in a Coulomb integral's decrease on displacement. For sizes s₁ and s₂, u = (s₁+s₂)/√(s₁²+s₂²); the energy at optimal overall scale is −4g(u)²/(3π), where gu = g(u) = Zu−(u²−1)/2. Eone is the one-electron energy at optimal size. EpairS is the energy of two packets of common size s, sPair their optimal size, and Epair their energy there. IonZ is the model's ionisation energy (Z≥2), and DZ its gap below Z²/2−5Z/8, a lower bound on the Schrödinger ionisation energy.
-/

open Real

namespace GaussianWavePacketEnergiesOfOne

/-- An energy Aq·xq² − Bq·xq, quadratic in the inverse size xq, equals Aq·(xq − Bq/(2Aq))² − Bq²/(4Aq). -/
theorem energy_completed_square_in_inverse_size (Aq Bq xq : ℝ) (hAq : 0 < Aq) (hBq : 0 < Bq) (hxq : 0 < xq) :
    Aq * xq ^ 2 - Bq * xq = Aq * (xq - Bq / (2 * Aq)) ^ 2 - Bq ^ 2 / (4 * Aq) := by
  field_simp
  ring

/-- For q(y) = 1 − exp(−y) and positive ya and yb, q(ya) + q(yb) − q(ya + yb) equals the product q(ya)·q(yb). -/
theorem displacement_integrand_subadditivity_defect_eq_product (ya yb : ℝ) (hya : 0 < ya) (hyb : 0 < yb) :
    1 - exp (-ya) + (1 - exp (-yb)) - (1 - exp ((-ya) - yb)) = (1 - exp (-ya)) * (1 - exp (-yb)) := by
  simp only [Real.exp_add, Real.exp_sub, Real.exp_neg]
  field_simp
  ring

/-- The value of g at equal packet sizes, u = √2, minus its value at u factorises as (√2 − u)(Z − (√2 + u)/2). -/
theorem g_difference_from_equal_sizes_factorises (Z u gu : ℝ) (hZ : 0 < Z) (hu : 0 < u) (egu : gu = Z * u - (u ^ 2 - 1) / 2) :
    Z * √2 - ((√2) ^ 2 - 1) / 2 - gu = (√2 - u) * (Z - (√2 + u) / 2) := by
  subst egu
  ring

/-- For Z = 1, the case of H⁻, the difference g(1) − g(u) equals (u − 1)²/2, where g(1) = 1. -/
theorem hydride_g_difference_eq_half_square (u : ℝ) (hu : 0 < u) :
    1 - (1 * u - (u ^ 2 - 1) / 2) = (u - 1) ^ 2 / 2 := by
  ring

/-- The energy 3/s² − 2(2√2·Z − 1)/(√π·s) of two packets of size s centred on the nucleus equals Epair + 3(1/s − 1/sPair)². Here sPair = 3√π/(2√2·Z − 1) and Epair = −(2√2·Z − 1)²/(3π). -/
theorem pair_energy_eq_optimum_plus_square (s Z Epair EpairS sPair : ℝ) (hs : 0 < s) (hZ : 0 < Z) (hne : 2 * √2 * Z - 1 ≠ 0)
    (hne1 : sPair ≠ 0) (eEpair : Epair = (-(2 * √2 * Z - 1) ^ 2) / (3 * π))
    (eEpairS : EpairS = 3 / s ^ 2 - 2 * (2 * √2 * Z - 1) / (√π * s))
    (esPair : sPair = 3 * √π / (2 * √2 * Z - 1)) :
    EpairS = 3 * (1 / s - 1 / sPair) ^ 2 + Epair := by
  subst esPair eEpairS eEpair
  field_simp
  rw [Real.sq_sqrt (by positivity)]
  ring

/-- At equal packet sizes, u = √2, the scale-optimised energy −4g(u)²/(3π) equals the pair energy Epair. -/
theorem scale_optimised_energy_at_equal_sizes_eq_pair_energy (Z Epair : ℝ) (hZ : 0 < Z) (eEpair : Epair = (-(2 * √2 * Z - 1) ^ 2) / (3 * π)) :
    (-4) * (Z * √2 - ((√2) ^ 2 - 1) / 2) ^ 2 / (3 * π) = Epair := by
  subst eEpair
  simp
  ring

/-- The pair energy equals −8·Zeff²/(3π), with the screened charge Zeff = Z − 1/(2√2). -/
theorem pair_energy_in_terms_of_screened_charge (Z Epair : ℝ) (hZ : 0 < Z) (eEpair : Epair = (-(2 * √2 * Z - 1) ^ 2) / (3 * π)) :
    Epair = (-8) * (Z - 1 / (2 * √2)) ^ 2 / (3 * π) := by
  subst eEpair
  field_simp
  rw [Real.sq_sqrt (by positivity)]
  ring

/-- The one-electron energy −4Z²/(3π) minus the pair energy −(2√2·Z − 1)²/(3π) equals IonZ = (4Z² − 4√2·Z + 1)/(3π). -/
theorem one_electron_minus_pair_energy_eq_ionisation_energy (Z Eone Epair IonZ : ℝ) (hZ : 0 < Z) (eEone : Eone = (-4) * Z ^ 2 / (3 * π))
    (eEpair : Epair = (-(2 * √2 * Z - 1) ^ 2) / (3 * π))
    (eIonZ : IonZ = (4 * Z ^ 2 - 4 * √2 * Z + 1) / (3 * π)) :
    Eone - Epair = IonZ := by
  subst eIonZ eEpair eEone
  grind

/-- The model's ionisation energy can be written as ((2Z − √2)² − 1)/(3π). -/
theorem ionisation_energy_completed_square (Z IonZ : ℝ) (hZ : 0 < Z) (eIonZ : IonZ = (4 * Z ^ 2 - 4 * √2 * Z + 1) / (3 * π)) :
    IonZ = ((2 * Z - √2) ^ 2 - 1) / (3 * π) := by
  subst eIonZ
  grind

/-- For every Z > 0, the ratio of the one-electron packet energy to the hydrogenic ground-state energy −Z²/2 is 8/(3π). -/
theorem gaussian_to_hydrogenic_energy_ratio (Z Eone : ℝ) (hZ : 0 < Z) (hne : (-Z ^ 2) / 2 ≠ 0)
    (eEone : Eone = (-4) * Z ^ 2 / (3 * π)) :
    Eone / ((-Z ^ 2) / 2) = 8 / (3 * π) := by
  subst eEone
  field_simp
  ring

/-- The bound Z²/2 − 5Z/8 minus the model's ionisation energy equals DZ = (1/2 − 4/(3π))·Z² − (5/8 − 4√2/(3π))·Z − 1/(3π). -/
theorem ionisation_bound_minus_model_value_eq_quadratic (Z DZ IonZ : ℝ) (hZ : 0 < Z)
    (eDZ : DZ = (1 / 2 - 4 / (3 * π)) * Z ^ 2 - (5 / 8 - 4 * √2 / (3 * π)) * Z - 1 / (3 * π))
    (eIonZ : IonZ = (4 * Z ^ 2 - 4 * √2 * Z + 1) / (3 * π)) :
    Z ^ 2 / 2 - 5 * Z / 8 - IonZ = DZ := by
  subst eIonZ eDZ
  ring

end GaussianWavePacketEnergiesOfOne
